import Mathlib

/-!
# Preferential sputtering of a binary alloy: composition of the altered layer versus fluence

Ions sputter an alloy of A and B. A uniformly mixed surface layer of constant thickness d and atomic density N starts at the bulk composition. Unaltered alloy replaces sputtered atoms, without diffusion or retained projectiles.

Here x is the fluence (ions per area), M = N·d the layer's atoms per area, a and b = 1−a the bulk fractions of A and B, and yA, yB their positive constant yields per unit surface fraction. The surface fraction c of A obeys M·dc/dx = a·Y − yA·c, with total yield Y = yA·c + yB·(1−c). With kap = yA·b + yB·a, the steady-state fraction of A is cinf = yB·a/kap, the fluence constant is M/kap, and cs = cinf + (a−cinf)·exp(−kap·x/M) is the solution for c.

Wrongly omitting the bulk supply gives fractions a·exp(−yA·x/M) and b·exp(−yB·x/M), with fluence constants M/yA and M/yB.
-/

open Real

namespace PreferentialSputteringOfABinaryAlloy

/-- At positive fluence, the surface fraction cs satisfies the balance of A in the layer: M times its derivative with respect to fluence equals the gain from the bulk, a times the total yield, minus the sputtering loss yA·cs. -/
theorem exponential_relaxation_satisfies_layer_balance (yA yB a M x b kap cinf cs : ℝ) (hyA : 0 < yA) (hyB : 0 < yB) (ha : 0 < a) (hM : 0 < M)
    (hx : 0 < x) (hne : kap ≠ 0) (hne1 : yA * (1 - a) + yB * a ≠ 0) (eb : b = 1 - a)
    (ekap : kap = yA * b + yB * a) (ecinf : cinf = yB * a / kap)
    (ecs : cs = cinf + (a - cinf) * exp ((-kap) * x / M)) :
    M * deriv (fun x ↦ yB * a / (yA * (1 - a) + yB * a) + (a - yB * a / (yA * (1 - a) + yB * a)) * exp ((-(yA * (1 - a) + yB * a)) * x / M)) x = a * (yA * cs + yB * (1 - cs)) - yA * cs := by
  subst ecs ecinf ekap eb
  have hder : HasDerivAt (fun x ↦ yB * a / (yA * (1 - a) + yB * a) + (a - yB * a / (yA * (1 - a) + yB * a)) * exp ((-(yA * (1 - a) + yB * a)) * x / M)) _ x :=
    ((((hasDerivAt_id' _).const_mul (-(yA * (1 - a) + yB * a))).div_const M).exp.const_mul (a - yB * a / (yA * (1 - a) + yB * a))).const_add (yB * a / (yA * (1 - a) + yB * a))
  rw [hder.deriv]
  grind

/-- At zero fluence, the exponentially relaxing surface fraction of A equals the bulk fraction a. -/
theorem surface_fraction_starts_at_bulk_fraction (yA yB a M : ℝ) (hyA : 0 < yA) (hyB : 0 < yB) (ha : 0 < a) (hM : 0 < M)
    (hne : yA * (1 - a) + yB * a ≠ 0) :
    yB * a / (yA * (1 - a) + yB * a) + (a - yB * a / (yA * (1 - a) + yB * a)) * exp ((-(yA * (1 - a) + yB * a)) * 0 / M) = a := by
  norm_num

/-- In the steady state, the numbers of A and B atoms sputtered per ion, yA·cinf and yB·(1 − cinf), are in the bulk proportion a : b, stated in cross-multiplied form. -/
theorem steady_state_sputtered_atoms_have_bulk_composition (yA yB a b kap cinf : ℝ) (hyA : 0 < yA) (hyB : 0 < yB) (ha : 0 < a) (hne : kap ≠ 0)
    (eb : b = 1 - a) (ekap : kap = yA * b + yB * a) (ecinf : cinf = yB * a / kap) :
    yA * cinf * b = yB * (1 - cinf) * a := by
  subst ecinf ekap eb
  field_simp
  ring

/-- The wrong fraction of A, divided by the sum of the two wrong fractions, has the derivative a·b·(yB − yA)/M with respect to fluence at zero fluence. -/
theorem initial_slope_of_normalised_wrong_fraction (yA yB a M b : ℝ) (hyA : 0 < yA) (hyB : 0 < yB) (ha : 0 < a) (hM : 0 < M)
    (hne : a * exp ((-yA) * 0 / M) + (1 - a) * exp ((-yB) * 0 / M) ≠ 0) (eb : b = 1 - a) :
    deriv (fun x ↦ a * exp ((-yA) * x / M) / (a * exp ((-yA) * x / M) + (1 - a) * exp ((-yB) * x / M))) 0 = a * b * (yB - yA) / M := by
  subst eb
  have hder : HasDerivAt (fun x ↦ a * exp ((-yA) * x / M) / (a * exp ((-yA) * x / M) + (1 - a) * exp ((-yB) * x / M))) _ 0 :=
    ((((hasDerivAt_id' _).const_mul (-yA)).div_const M).exp.const_mul a).fun_div (((((hasDerivAt_id' _).const_mul (-yA)).div_const M).exp.const_mul a).fun_add ((((hasDerivAt_id' _).const_mul (-yB)).div_const M).exp.const_mul (1 - a))) (by positivity)
  rw [hder.deriv]
  field_simp
  ring

/-- At the steady-state surface composition, the total yield is yA·yB/kap. -/
theorem steady_state_total_yield (yA yB a b kap cinf : ℝ) (hyA : 0 < yA) (hyB : 0 < yB) (ha : 0 < a) (hne : kap ≠ 0)
    (eb : b = 1 - a) (ekap : kap = yA * b + yB * a) (ecinf : cinf = yB * a / kap) :
    yA * cinf + yB * (1 - cinf) = yA * yB / kap := by
  subst ecinf ekap eb
  field_simp
  ring

/-- The initial total yield yA·a + yB·b minus the steady-state total yield yA·yB/kap equals a·b·(yA − yB)²/kap. -/
theorem initial_minus_steady_state_total_yield (yA yB a b kap : ℝ) (hyA : 0 < yA) (hyB : 0 < yB) (ha : 0 < a) (hne : kap ≠ 0)
    (eb : b = 1 - a) (ekap : kap = yA * b + yB * a) :
    yA * a + yB * b - yA * yB / kap = a * b * (yA - yB) ^ 2 / kap := by
  subst ekap eb
  grind

/-- The relative error kap/yA − 1 of the wrong fluence constant M/yA, measured against M/kap, equals a·(yB/yA − 1). -/
theorem relative_error_of_wrong_fluence_constant_for_a (yA yB a b kap : ℝ) (hyA : 0 < yA) (hyB : 0 < yB) (ha : 0 < a) (eb : b = 1 - a)
    (ekap : kap = yA * b + yB * a) :
    kap / yA - 1 = a * (yB / yA - 1) := by
  subst ekap eb
  field_simp
  ring

/-- The relative error kap/yB − 1 of the wrong fluence constant M/yB, measured against M/kap, equals b·(yA/yB − 1). -/
theorem relative_error_of_wrong_fluence_constant_for_b (yA yB a b kap : ℝ) (hyA : 0 < yA) (hyB : 0 < yB) (ha : 0 < a) (eb : b = 1 - a)
    (ekap : kap = yA * b + yB * a) :
    kap / yB - 1 = b * (yA / yB - 1) := by
  subst ekap eb
  field_simp
  ring

end PreferentialSputteringOfABinaryAlloy
